import Mathlib

/-!
# Elastic energy and nucleation barrier of a coherent grey tin inclusion in white tin

Grey tin forms inside an infinite, initially stress-free matrix of white tin. Both phases are isotropic and linearly elastic with the same constants, strains are small, and the interface stays coherent.

Y is Young's modulus, nu Poisson's ratio, Kb the bulk modulus, mu the shear modulus and lam = Kb − 2·mu/3 Lamé's first parameter. ms is the linear misfit strain, equal in all directions, of the inclusion cut free relative to its hole. For a sphere, amin is the equilibrium radial displacement of the interface divided by the radius, and wmin is the elastic energy then stored in sphere and matrix, per volume of the inclusion. For a wide flat plate, zmin is the elastic strain normal to it, away from the rim.

For nucleation, D is the stress-free transformation energy released minus the stored elastic energy, both per volume, and s is the interface energy per area.
-/

open Real

namespace ElasticEnergyAndNucleationBarrierOf

/-- With the bulk and shear moduli written in terms of Young's modulus and Poisson's ratio, the equilibrium interface displacement of the sphere, divided by its radius, equals ms·(1 + nu)/(3·(1 − nu)). -/
theorem interface_displacement_from_poisson_ratio (ms Y nu : ℝ) (hms : 0 < ms) (hY : 0 < Y) (hnu : 0 < nu)
    (hne : 3 * (Y / (3 * (1 - 2 * nu))) + 4 * (Y / (2 * (1 + nu))) ≠ 0)
    (hne1 : 3 * (1 - 2 * nu) ≠ 0) (hne2 : 3 * (1 - nu) ≠ 0) :
    3 * (Y / (3 * (1 - 2 * nu))) * ms / (3 * (Y / (3 * (1 - 2 * nu))) + 4 * (Y / (2 * (1 + nu)))) = ms * (1 + nu) / (3 * (1 - nu)) := by
  grind

/-- At the displacement amin, the elastic energies of the sphere and the matrix add up to 18·Kb·mu·ms²/(3·Kb + 4·mu) per volume of the inclusion. -/
theorem sphere_energy_at_equilibrium_displacement (Kb mu ms amin wmin : ℝ) (hKb : 0 < Kb) (hmu : 0 < mu) (hms : 0 < ms)
    (eamin : amin = 3 * Kb * ms / (3 * Kb + 4 * mu))
    (ewmin : wmin = 18 * Kb * mu * ms ^ 2 / (3 * Kb + 4 * mu)) :
    9 * Kb * (amin - ms) ^ 2 / 2 + 6 * mu * amin ^ 2 = wmin := by
  subst ewmin eamin
  field_simp
  ring

/-- Written in terms of Young's modulus and Poisson's ratio, the stored elastic energy of the sphere and matrix per volume of the inclusion is Y·ms²/(1 − nu). -/
theorem sphere_energy_from_young_modulus_and_poisson_ratio (ms Y nu : ℝ) (hms : 0 < ms) (hY : 0 < Y) (hnu : 0 < nu)
    (hne : 3 * (Y / (3 * (1 - 2 * nu))) + 4 * (Y / (2 * (1 + nu))) ≠ 0)
    (hne1 : 3 * (1 - 2 * nu) ≠ 0) (hne2 : 1 - nu ≠ 0) :
    18 * (Y / (3 * (1 - 2 * nu))) * (Y / (2 * (1 + nu))) * ms ^ 2 / (3 * (Y / (3 * (1 - 2 * nu))) + 4 * (Y / (2 * (1 + nu)))) = Y * ms ^ 2 / (1 - nu) := by
  grind

/-- The energy expression for an inclusion of arbitrary shape, (9/2)·Kb·ms²·(1 − Kb/(Kb + 4·mu/3)), equals the stored energy wmin of the sphere. -/
theorem arbitrary_shape_energy_formula_eq_sphere_energy (Kb mu ms wmin : ℝ) (hKb : 0 < Kb) (hmu : 0 < mu) (hms : 0 < ms)
    (ewmin : wmin = 18 * Kb * mu * ms ^ 2 / (3 * Kb + 4 * mu)) :
    9 * Kb * ms ^ 2 / 2 * (1 - Kb / (Kb + 4 * mu / 3)) = wmin := by
  subst ewmin
  field_simp
  ring

/-- A flat plate with elastic strain −ms in both in-plane directions and zmin along its normal has the same elastic energy per volume as the spherical inclusion, wmin. -/
theorem flat_plate_energy_eq_sphere_energy (Kb mu ms wmin lam zmin : ℝ) (hKb : 0 < Kb) (hmu : 0 < mu) (hms : 0 < ms)
    (hne : lam + 2 * mu ≠ 0) (ewmin : wmin = 18 * Kb * mu * ms ^ 2 / (3 * Kb + 4 * mu))
    (elam : lam = Kb - 2 * mu / 3) (ezmin : zmin = 2 * lam * ms / (lam + 2 * mu)) :
    (Kb - 2 * mu / 3) * (zmin - 2 * ms) ^ 2 / 2 + mu * (2 * ms ^ 2 + zmin ^ 2) = wmin := by
  subst ezmin elam ewmin
  grind

/-- For a spherical nucleus of radius 2·s/D, the volume and interface terms of the free energy change add up to 16·π·s³/(3·D²). -/
theorem nucleation_energy_at_critical_radius (D s : ℝ) (hD : 0 < D) (hs : 0 < s) :
    (-4) * π * (2 * s / D) ^ 3 * D / 3 + 4 * π * (2 * s / D) ^ 2 * s = 16 * π * s ^ 3 / (3 * D ^ 2) := by
  field_simp
  ring

end ElasticEnergyAndNucleationBarrierOf
